import Mathlib

/-!
# Identities for the second-order gradient expansion of the exchange hole

The exchange hole −γ²/(2n) of a spin-unpolarised, zero-temperature Kohn–Sham system (density matrix γ, density n, smooth potential v, chemical potential μ; atomic units) is expanded to second order in gradients at separation u, direction û. With k²/2 = μ−v, the Fermi-sphere density matrix is γ₀ = (sin(ku)−ku·cos(ku))/(π²u³); der1, der2, der3 are Dγ₀, D²γ₀, D³γ₀, where D = ∂/∂μ = k⁻¹∂/∂k.

With kF = (3π²n)^(1/3), define t = kF·u, s = ∇n/(2kF·n), Qᵢⱼ = ∂ᵢ∂ⱼn/(4kF²·n), sg = |s|, aa = s·û, bq = û·Qû, qq = tr(Q). In density_gradient_correction alone, sg = |∇v| and qq = ∇²v.

j0t, j1t are the spherical Bessel functions j₀(t), j₁(t). ft, aa·sin(t), Pt are orders zero, one, two of γ/n. yt is (γ/n)² through second order, with spherical average Jt+qq·Bt when s = 0. eta is an expansion parameter multiplying aa.
-/

open Real

namespace IdentitiesForTheSecondOrderGradient

/-- Applying D = k⁻¹∂/∂k to the Fermi-sphere density matrix γ₀ gives sin(ku)/(π²u). -/
theorem fermi_sphere_density_matrix_first_mu_derivative (u k der1 : ℝ) (hu : 0 < u) (hk : 0 < k) (eder1 : der1 = sin (k * u) / (π ^ 2 * u)) :
    deriv (fun k ↦ (sin (k * u) - k * u * cos (k * u)) / (π ^ 2 * u ^ 3)) k / k = der1 := by
  subst eder1
  have hder : HasDerivAt (fun k ↦ (sin (k * u) - k * u * cos (k * u)) / (π ^ 2 * u ^ 3)) _ k :=
    (((hasDerivAt_id' _).mul_const u).sin.fun_sub (((hasDerivAt_id' _).mul_const u).fun_mul ((hasDerivAt_id' _).mul_const u).cos)).div_const (π ^ 2 * u ^ 3)
  rw [hder.deriv]
  field_simp
  ring

/-- Applying D = k⁻¹∂/∂k to Dγ₀ = sin(ku)/(π²u) gives cos(ku)/(π²k). -/
theorem fermi_sphere_density_matrix_second_mu_derivative (u k der2 : ℝ) (hu : 0 < u) (hk : 0 < k) (eder2 : der2 = cos (k * u) / (π ^ 2 * k)) :
    deriv (fun k ↦ sin (k * u) / (π ^ 2 * u)) k / k = der2 := by
  subst eder2
  have hder : HasDerivAt (fun k ↦ sin (k * u) / (π ^ 2 * u)) _ k :=
    ((hasDerivAt_id' _).mul_const u).sin.div_const (π ^ 2 * u)
  rw [hder.deriv]
  field_simp

/-- Applying D = k⁻¹∂/∂k to D²γ₀ = cos(ku)/(π²k) gives −(cos(ku) + ku·sin(ku))/(π²k³). -/
theorem fermi_sphere_density_matrix_third_mu_derivative (u k der3 : ℝ) (hu : 0 < u) (hk : 0 < k)
    (eder3 : der3 = (-(cos (k * u) + k * u * sin (k * u))) / (π ^ 2 * k ^ 3)) :
    deriv (fun k ↦ cos (k * u) / (π ^ 2 * k)) k / k = der3 := by
  subst eder3
  have hder : HasDerivAt (fun k ↦ cos (k * u) / (π ^ 2 * k)) _ k :=
    ((hasDerivAt_id' _).mul_const u).cos.fun_div ((hasDerivAt_id' _).const_mul (π ^ 2)) (by positivity)
  rw [hder.deriv]
  field_simp
  ring

/-- At zero separation, the terms −∇²v·D²γ₀/12 + |∇v|²·D³γ₀/24 of the density matrix equal −∇²v/(12π²k) − |∇v|²/(24π²k³). Here qq stands for ∇²v and sg for |∇v|. -/
theorem density_gradient_correction (k sg qq : ℝ) (hk : 0 < k) (hsg : 0 < sg) :
    (-qq) * (cos (k * 0) / (π ^ 2 * k)) / 12 + sg ^ 2 * ((-(cos (k * 0) + k * 0 * sin (k * 0))) / (π ^ 2 * k ^ 3)) / 24 = (-qq) / (12 * π ^ 2 * k) - sg ^ 2 / (24 * π ^ 2 * k ^ 3) := by
  simp
  ring

/-- The second-order hole factor yt equals the full square (ft + aa·sin t + Pt)² minus the third-order term 2·aa·Pt·sin t and the fourth-order term Pt². -/
theorem second_order_hole_eq_square_minus_higher_orders (t sg aa bq qq j1t Pt ft yt : ℝ) (ht : 0 < t) (hsg : 0 < sg)
    (ej1t : j1t = (sin t - t * cos t) / t ^ 2)
    (ePt : Pt = 2 * bq * t * sin t / 3 - qq * t * j1t / 3 + aa ^ 2 * (t ^ 2 * cos t / 6 - 2 * t * sin t / 9) + sg ^ 2 * (t * j1t / 6 - t * sin t / 18))
    (eft : ft = 3 * j1t / t)
    (eyt : yt = ft ^ 2 + 2 * aa * ft * sin t + aa ^ 2 * (sin t) ^ 2 + 2 * ft * Pt) :
    (ft + aa * sin t + Pt) ^ 2 - 2 * aa * Pt * sin t - Pt ^ 2 = yt := by
  subst eyt eft ePt ej1t
  ring

/-- When the phase of the tail −3cos(t)/t² of ft is shifted by eta·aa·t²/3, the derivative with respect to eta at eta = 0 is aa·sin t, the first-order term of γ/n. -/
theorem phase_shift_of_tail_gives_first_order_term (t aa : ℝ) (ht : 0 < t) :
    deriv (fun eta ↦ (-3) * cos (t + eta * aa * t ^ 2 / 3) / t ^ 2) 0 = aa * sin t := by
  have hder : HasDerivAt (fun eta ↦ (-3) * cos (t + eta * aa * t ^ 2 / 3) / t ^ 2) _ 0 :=
    ((((((hasDerivAt_id' _).mul_const aa).mul_const (t ^ 2)).div_const 3).const_add t).cos.const_mul (-3)).div_const (t ^ 2)
  rw [hder.deriv]
  field_simp
  ring

/-- The spherically averaged hole factor at zero density gradient, Jt + qq·Bt, is the product of j₁(t) and (9/t² − 2·qq)·j₁(t) + (4/3)·qq·sin t. -/
theorem averaged_hole_factorises_at_zero_gradient (t qq j1t Bt Jt : ℝ) (ht : 0 < t) (ej1t : j1t = (sin t - t * cos t) / t ^ 2)
    (eBt : Bt = 4 * j1t * sin t / 3 - 2 * j1t ^ 2) (eJt : Jt = 9 * j1t ^ 2 / t ^ 2) :
    Jt + qq * Bt = j1t * ((9 / t ^ 2 - 2 * qq) * j1t + 4 * qq * sin t / 3) := by
  subst eJt eBt ej1t
  ring

/-- For t > 0, the derivative of t·(j₀² + j₁²) with respect to t is j₀² − 3j₁². -/
theorem deriv_t_mul_bessel_square_sum (t j0t j1t : ℝ) (ht : 0 < t) (ej0t : j0t = sin t / t)
    (ej1t : j1t = (sin t - t * cos t) / t ^ 2) :
    deriv (fun t ↦ t * ((sin t / t) ^ 2 + ((sin t - t * cos t) / t ^ 2) ^ 2)) t = j0t ^ 2 - 3 * j1t ^ 2 := by
  subst ej1t ej0t
  have hder : HasDerivAt (fun t ↦ t * ((sin t / t) ^ 2 + ((sin t - t * cos t) / t ^ 2) ^ 2)) _ t :=
    (hasDerivAt_id' _).fun_mul ((((hasDerivAt_id' _).sin.fun_div (hasDerivAt_id' _) (by positivity)).fun_pow 2).fun_add ((((hasDerivAt_id' _).sin.fun_sub ((hasDerivAt_id' _).fun_mul (hasDerivAt_id' _).cos)).fun_div ((hasDerivAt_id' _).fun_pow 2) (by positivity)).fun_pow 2))
  rw [hder.deriv]
  grind

/-- For t > 0, the derivative of j₀² + j₁² with respect to t is −4j₁²/t. -/
theorem deriv_bessel_square_sum (t j1t : ℝ) (ht : 0 < t) (ej1t : j1t = (sin t - t * cos t) / t ^ 2) :
    deriv (fun t ↦ (sin t / t) ^ 2 + ((sin t - t * cos t) / t ^ 2) ^ 2) t = (-4) * j1t ^ 2 / t := by
  subst ej1t
  have hder : HasDerivAt (fun t ↦ (sin t / t) ^ 2 + ((sin t - t * cos t) / t ^ 2) ^ 2) _ t :=
    (((hasDerivAt_id' _).sin.fun_div (hasDerivAt_id' _) (by positivity)).fun_pow 2).fun_add ((((hasDerivAt_id' _).sin.fun_sub ((hasDerivAt_id' _).fun_mul (hasDerivAt_id' _).cos)).fun_div ((hasDerivAt_id' _).fun_pow 2) (by positivity)).fun_pow 2)
  rw [hder.deriv]
  grind

end IdentitiesForTheSecondOrderGradient
